import Mathlib

/-!
# Diffusion and surface recombination in a finite p-type base

Electrons injected into the uniformly doped p-type base of a junction diffuse from the depletion edge towards a recombining rear surface. The model is one-dimensional, steady and dark, with low injection, no drift, and constant diffusion coefficient D and lifetime τ. The diffusion length is L = √(Dτ). The position x is the distance from the depletion edge divided by L, and w is the base thickness divided by L. With the surface recombination velocity S of the rear, s = SL/D. The relative profile is the excess electron density divided by its value at the depletion edge, (cosh(w − x) + s sinh(w − x))/(cosh w + s sinh w). Both G and f denote the saturation current density of the base divided by that of an endlessly thick base, and t stands for tanh w.
-/

open Real

namespace DiffusionAndSurfaceRecombinationInA

/-- The relative profile of the excess electrons equals 1 at the depletion edge. -/
theorem relative_profile_at_depletion_edge (w s : ℝ) (hw : 0 < w) (hs : 0 < s) :
    (cosh (w - 0) + s * sinh (w - 0)) / (cosh w + s * sinh w) = 1 := by
  field_simp
  ring

/-- At the rear surface, the derivative of the relative profile with respect to x is −s times its value there. -/
theorem relative_profile_satisfies_rear_surface_condition (w s : ℝ) (hw : 0 < w) (hs : 0 < s) :
    deriv (fun x ↦ (cosh (w - x) + s * sinh (w - x)) / (cosh w + s * sinh w)) w = (-s) * ((cosh (w - w) + s * sinh (w - w)) / (cosh w + s * sinh w)) := by
  have hder : HasDerivAt (fun x ↦ (cosh (w - x) + s * sinh (w - x)) / (cosh w + s * sinh w)) _ w :=
    (((hasDerivAt_id' _).const_sub w).cosh.fun_add (((hasDerivAt_id' _).const_sub w).sinh.const_mul s)).div_const (cosh w + s * sinh w)
  rw [hder.deriv]
  simp
  ring

/-- The negative derivative of the relative profile with respect to x at the depletion edge equals G = (s cosh w + sinh w)/(s sinh w + cosh w). -/
theorem current_factor_from_slope_at_depletion_edge (w s G : ℝ) (hw : 0 < w) (hs : 0 < s)
    (eG : G = (s * cosh w + sinh w) / (s * sinh w + cosh w)) :
    -deriv (fun x ↦ (cosh (w - x) + s * sinh (w - x)) / (cosh w + s * sinh w)) 0 = G := by
  subst eG
  have hder : HasDerivAt (fun x ↦ (cosh (w - x) + s * sinh (w - x)) / (cosh w + s * sinh w)) _ 0 :=
    (((hasDerivAt_id' _).const_sub w).cosh.fun_add (((hasDerivAt_id' _).const_sub w).sinh.const_mul s)).div_const (cosh w + s * sinh w)
  rw [hder.deriv]
  ring

/-- For s = 1, that is S = D/L, the factor (s cosh w + sinh w)/(s sinh w + cosh w) equals 1 for every base thickness. -/
theorem current_factor_eq_one_at_matched_surface (w : ℝ) (hw : 0 < w) :
    (1 * cosh w + sinh w) / (1 * sinh w + cosh w) = 1 := by
  field_simp
  ring

/-- Let s be given by the current factor f as (f − t)/(1 − f t). At fixed t, the relative change of s per small relative change of f is then f(1 − t²)/((f − t)(1 − f t)). -/
theorem relative_sensitivity_of_surface_recombination_velocity (f t : ℝ) (hf : 0 < f) (ht : 0 < t) (hne : f - t ≠ 0) (hne1 : 1 - f * t ≠ 0)
    (hne2 : (f - t) * (1 - f * t) ≠ 0) :
    f * deriv (fun f ↦ (f - t) / (1 - f * t)) f * (1 - f * t) / (f - t) = f * (1 - t ^ 2) / ((f - t) * (1 - f * t)) := by
  have hder : HasDerivAt (fun f ↦ (f - t) / (1 - f * t)) _ f :=
    ((hasDerivAt_id' _).sub_const t).fun_div (((hasDerivAt_id' _).mul_const t).const_sub 1) hne1
  rw [hder.deriv]
  field_simp
  ring

end DiffusionAndSurfaceRecombinationInA
